import Mathlib

/-!
# Derivative identities for the exchange energy of jellium

Jellium consists of electrons at density n in a uniform neutralising background. The state is the Fermi sea with Fermi wave number k_F, in the limit of a large cell. In the theorems, x = k_F·r > 0 is the dimensionless separation of two electrons a distance r apart, and ux is the value of u(x) = sin x − x cos x. The pair distribution function is G = 1 − f²/2 with f = 3u/x³. The interaction energy per electron, which is pure exchange energy, is −(9πn·e₀²/k_F²) ∫₀^∞ u²/x⁵ dx, where e₀² = e²/(4πε₀). The theorems give the derivatives with respect to x that yield an antiderivative of this integrand, namely W/4 with W(x) = 1 − u²/x⁴ − sin²x/x².
-/

open Real

namespace DerivativeIdentitiesForTheExchangeEnergy

/-- For x > 0 and u = sin x − x cos x, the derivative of u²/x⁴ with respect to x is 2u sin x/x³ − 4u²/x⁵. -/
theorem deriv_u_sq_div_pow_four (x ux : ℝ) (hx : 0 < x) (eux : ux = sin x - x * cos x) :
    deriv (fun x ↦ (sin x - x * cos x) ^ 2 / x ^ 4) x = 2 * ux * sin x / x ^ 3 - 4 * ux ^ 2 / x ^ 5 := by
  subst eux
  have hder : HasDerivAt (fun x ↦ (sin x - x * cos x) ^ 2 / x ^ 4) _ x :=
    (((hasDerivAt_id' _).sin.fun_sub ((hasDerivAt_id' _).fun_mul (hasDerivAt_id' _).cos)).fun_pow 2).fun_div ((hasDerivAt_id' _).fun_pow 4) (by positivity)
  rw [hder.deriv]
  field_simp
  ring

/-- For x > 0, the derivative of sin²x/x² with respect to x is −2u sin x/x³, where u = sin x − x cos x. -/
theorem deriv_sin_sq_div_sq (x ux : ℝ) (hx : 0 < x) (eux : ux = sin x - x * cos x) :
    deriv (fun x ↦ (sin x) ^ 2 / x ^ 2) x = (-2) * ux * sin x / x ^ 3 := by
  subst eux
  have hder : HasDerivAt (fun x ↦ (sin x) ^ 2 / x ^ 2) _ x :=
    ((hasDerivAt_id' _).sin.fun_pow 2).fun_div ((hasDerivAt_id' _).fun_pow 2) (by positivity)
  rw [hder.deriv]
  field_simp
  ring

end DerivativeIdentitiesForTheExchangeEnergy
